import Mathlib

/-!
# Temperature slopes of cluster concentrations in saturated vapour

Clusters and single atoms form an ideal mixture in equilibrium with their bulk liquid, whose volume per atom is set to zero. The temperature enters as t = k_BT, an energy, and all derivatives are with respect to t. The liquid is modelled by a chemical potential per atom equal to −t·(3 log t + w/t), up to a constant multiple of t. Its internal energy per atom is ub = 3t − w, so w is the binding energy per atom. A cluster of j atoms has a partition function whose logarithm is z log t + en/t plus a constant. Its internal energy, translation included, is therefore z·t − en, where en is the binding energy of the whole cluster and z is the coefficient of t in its thermal energy.
-/

open Real

namespace TemperatureSlopesOfClusterConcentrationsIn

/-- For a cluster of j atoms in saturated vapour, t² times the t-derivative of the logarithm of its concentration equals its excess internal energy. This is the cluster's internal energy z·t − en minus the energy j·ub of the same number of atoms in the bulk liquid. -/
theorem saturated_cluster_log_slope_eq_excess_energy (w t z en j ub : ℝ) (hw : 0 < w) (ht : 0 < t) (hz : 0 < z) (hen : 0 < en) (hj : 0 < j)
    (eub : ub = t ^ 2 * deriv (fun t ↦ 3 * log t + w / t) t) :
    t ^ 2 * deriv (fun t ↦ z * log t + en / t - j * (3 * log t + w / t)) t = z * t - en - j * ub := by
  subst eub
  have hder1 : HasDerivAt (fun t ↦ z * log t + en / t - j * (3 * log t + w / t)) _ t :=
    ((((hasDerivAt_id' _).log (by positivity)).const_mul z).fun_add ((hasDerivAt_const _ en).fun_div (hasDerivAt_id' _) (by positivity))).fun_sub (((((hasDerivAt_id' _).log (by positivity)).const_mul 3).fun_add ((hasDerivAt_const _ w).fun_div (hasDerivAt_id' _) (by positivity))).const_mul j)
  have hder2 : HasDerivAt (fun t ↦ 3 * log t + w / t) _ t :=
    (((hasDerivAt_id' _).log (by positivity)).const_mul 3).fun_add ((hasDerivAt_const _ w).fun_div (hasDerivAt_id' _) (by positivity))
  rw [hder1.deriv, hder2.deriv]
  field_simp
  ring

/-- For single atoms with translational energy alone, t² times the t-derivative of the logarithm of their saturated concentration equals the latent heat per atom minus t. The latent heat is the vapour enthalpy 5t/2 minus the liquid's internal energy ub. -/
theorem saturated_monomer_log_slope_eq_latent_heat_sub_t (w t ub : ℝ) (hw : 0 < w) (ht : 0 < t)
    (eub : ub = t ^ 2 * deriv (fun t ↦ 3 * log t + w / t) t) :
    t ^ 2 * deriv (fun t ↦ 3 / 2 * log t - (3 * log t + w / t)) t = 5 / 2 * t - ub - t := by
  subst eub
  have hder1 : HasDerivAt (fun t ↦ 3 / 2 * log t - (3 * log t + w / t)) _ t :=
    (((hasDerivAt_id' _).log (by positivity)).const_mul (3 / 2)).fun_sub ((((hasDerivAt_id' _).log (by positivity)).const_mul 3).fun_add ((hasDerivAt_const _ w).fun_div (hasDerivAt_id' _) (by positivity)))
  have hder2 : HasDerivAt (fun t ↦ 3 * log t + w / t) _ t :=
    (((hasDerivAt_id' _).log (by positivity)).const_mul 3).fun_add ((hasDerivAt_const _ w).fun_div (hasDerivAt_id' _) (by positivity))
  rw [hder1.deriv, hder2.deriv]
  field_simp
  ring

end TemperatureSlopesOfClusterConcentrationsIn
